import Mathlib

/-!
# Force and energy in a contracting plasma pinch

A perfectly conducting plasma cylinder of length ell and radius rr carries the axial surface current cur, returning through a coaxial conductor of radius rb. Displacement current is neglected; mu is the vacuum permeability. The surface field is B = mu·cur/(2π·rr), the inductance L = mu·ell/(2π)·log(rb/rr), and the inward force F = mu·ell·cur²/(4π·rr). The radial velocity of the surface is vr, negative during contraction.

A generator holds the current constant, except where a lossless external inductor of inductance Lz drives the pinch. There cur is the initial current, Lam is Lz plus the initial pinch inductance, and d is the increase in pinch inductance; flux conservation gives the final current cur·Lam/(Lam + d).

In the thin-shell model, a shell of mass ms per unit length starts from rest at radius rs, with no pressure inside; x is its instantaneous radius.
-/

open Real

namespace ForceAndEnergyInAContracting

/-- The inward force F divided by the column's lateral area 2π·rr·ell equals the magnetic pressure B²/(2·mu) of the surface field. -/
theorem force_per_area_eq_magnetic_pressure (mu ell cur rr : ℝ) (hmu : 0 < mu) (hell : 0 < ell) (hcur : 0 < cur) (hrr : 0 < rr) :
    mu * ell * cur ^ 2 / (4 * π * rr) / (2 * π * rr * ell) = (mu * cur / (2 * π * rr)) ^ 2 / (2 * mu) := by
  field_simp
  ring

/-- The derivative of the inductance with respect to the column radius, multiplied by −cur²/2, equals the inward force F. -/
theorem inward_force_from_inductance_derivative (mu ell cur rb rr : ℝ) (hmu : 0 < mu) (hell : 0 < ell) (hcur : 0 < cur) (hrb : 0 < rb)
    (hrr : 0 < rr) :
    (-cur ^ 2) / 2 * deriv (fun rr ↦ mu * ell / (2 * π) * log (rb / rr)) rr = mu * ell * cur ^ 2 / (4 * π * rr) := by
  have hder : HasDerivAt (fun rr ↦ mu * ell / (2 * π) * log (rb / rr)) _ rr :=
    (((hasDerivAt_const _ rb).fun_div (hasDerivAt_id' _) (by positivity)).log (by positivity)).const_mul (mu * ell / (2 * π))
  rw [hder.deriv]
  field_simp
  ring

/-- The radial Poynting flux vr·B²/mu just outside the column, multiplied by −2π·rr·ell to give the inflowing power, equals −mu·ell·cur²/(2π)·vr/rr, the expression for the generator's power at constant current. -/
theorem poynting_inflow_eq_generator_power (mu ell cur rr vr : ℝ) (hmu : 0 < mu) (hell : 0 < ell) (hcur : 0 < cur) (hrr : 0 < rr) :
    (-2) * π * rr * ell * vr * (mu * cur / (2 * π * rr)) ^ 2 / mu = (-mu) * ell * cur ^ 2 / (2 * π) * vr / rr := by
  field_simp

/-- When its current falls from cur to cur·Lam/(Lam + d), the external inductor loses the energy Lz·cur²·d·(2·Lam + d)/(2·(Lam + d)²). -/
theorem energy_lost_by_driving_inductor (cur d Lam Lz : ℝ) (hcur : 0 < cur) (hd : 0 < d) (hLam : 0 < Lam) (hLz : 0 < Lz) :
    Lz * (cur ^ 2 - (cur * Lam / (Lam + d)) ^ 2) / 2 = Lz * cur ^ 2 * d * (2 * Lam + d) / (2 * (Lam + d) ^ 2) := by
  field_simp
  ring

/-- With the shell's squared speed given by mu·cur²/(2π·ms)·log(rs/x), its mass ms·ell times the derivative of half the squared speed with respect to x equals the radial magnetic force −mu·ell·cur²/(4π·x). -/
theorem shell_kinetic_energy_derivative_eq_radial_force (mu ell cur x rs ms : ℝ) (hmu : 0 < mu) (hell : 0 < ell) (hcur : 0 < cur) (hx : 0 < x)
    (hrs : 0 < rs) (hms : 0 < ms) :
    ms * ell * deriv (fun x ↦ mu * cur ^ 2 / (2 * π * ms) * log (rs / x) / 2) x = (-mu) * ell * cur ^ 2 / (4 * π * x) := by
  have hder : HasDerivAt (fun x ↦ mu * cur ^ 2 / (2 * π * ms) * log (rs / x) / 2) _ x :=
    ((((hasDerivAt_const _ rs).fun_div (hasDerivAt_id' _) (by positivity)).log (by positivity)).const_mul (mu * cur ^ 2 / (2 * π * ms))).div_const 2
  rw [hder.deriv]
  field_simp
  ring

end ForceAndEnergyInAContracting
